import Mathlib

/-!
# Annihilation of threading dislocations in a growing layer

A model epitaxial layer, such as InSb on miscut GaAs, contains two families of threading dislocations with Burgers vectors +b and −b and densities ρ₊ and ρ₋ per unit area. Opposite lines annihilate in pairs and no new loops form, so dρ₊/dh = dρ₋/dh = −Kρ₊ρ₋, where h is the thickness grown above a reference plane and K is a constant length. The surplus Δ = ρ₊ − ρ₋ is then conserved.

In the theorems, y is the thickness h and kk is the annihilation constant K. For a layer with a surplus, dd is Δ > 0, a is the ratio ρ₊/ρ₋ at the reference plane, and rm is the minority density ρ₋ at thickness y. For a balanced layer (Δ = 0), ss is the total density ρ₊ + ρ₋ at the reference plane and tbal is the total density at thickness y.
-/

open Real

namespace AnnihilationOfThreadingDislocationsInA

/-- For positive h, K, Δ and a, and where the denominator is nonzero, the minority density ρ₋ = Δ/(a·exp(KΔh) − 1) satisfies dρ₋/dh = −Kρ₋(ρ₋ + Δ). -/
theorem minority_density_satisfies_annihilation_law (y kk dd a rm : ℝ) (hy : 0 < y) (hkk : 0 < kk) (hdd : 0 < dd) (ha : 0 < a)
    (hne : a * exp (kk * dd * y) - 1 ≠ 0) (erm : rm = dd / (a * exp (kk * dd * y) - 1)) :
    deriv (fun y ↦ dd / (a * exp (kk * dd * y) - 1)) y = (-kk) * rm * (rm + dd) := by
  subst erm
  have hder : HasDerivAt (fun y ↦ dd / (a * exp (kk * dd * y) - 1)) _ y :=
    (hasDerivAt_const _ dd).fun_div ((((hasDerivAt_id' _).const_mul (kk * dd)).exp.const_mul a).sub_const 1) hne
  rw [hder.deriv]
  field_simp
  ring

/-- For positive h, K and initial total density ss, the total density of a balanced layer, tbal = ss/(1 + K·ss·h/2), satisfies d(tbal)/dh = −K·tbal²/2. -/
theorem balanced_total_density_satisfies_annihilation_law (y kk ss tbal : ℝ) (hy : 0 < y) (hkk : 0 < kk) (hss : 0 < ss)
    (etbal : tbal = ss / (1 + kk * ss * y / 2)) :
    deriv (fun y ↦ ss / (1 + kk * ss * y / 2)) y = (-kk) * tbal ^ 2 / 2 := by
  subst etbal
  have hder : HasDerivAt (fun y ↦ ss / (1 + kk * ss * y / 2)) _ y :=
    (hasDerivAt_const _ ss).fun_div ((((hasDerivAt_id' _).const_mul (kk * ss)).div_const 2).const_add 1) (by positivity)
  rw [hder.deriv]
  field_simp
  ring

end AnnihilationOfThreadingDislocationsInA
